import Mathlib

/-!
# Liquid density from the resonance of an immersed cantilever

A long, thin, uniform cantilever vibrates with small amplitude in an incompressible, inviscid, unbounded liquid. In each cross-section the flow is treated as two-dimensional and the cantilever as a flat strip of half-width a, moving with velocity V along z, perpendicular to its width. Elliptic coordinates xi and eta are defined by y = a cosh ξ cos η and z = a sinh ξ sin η, with the strip at ξ = 0. The liquid's velocity is the gradient of the potential φ = −V a e^(−ξ) sin η.

The frequencies of the same low flexural mode are f0 in vacuum and f1 in the liquid. The liquid's density is G0 ((f0/f1)² − 1), where G0 = 4ρh/(πb) for a cantilever of density ρ, thickness h and width b = 2a.
-/

open Real

namespace LiquidDensityFromTheResonanceOf

/-- On the strip, the derivative of the potential φ with respect to ξ equals V times the derivative of z with respect to ξ. This is the condition that the liquid's normal velocity matches that of the strip. -/
theorem potential_satisfies_strip_boundary_condition (a V eta : ℝ) (ha : 0 < a) (hV : 0 < V) (heta : 0 < eta) :
    deriv (fun xi ↦ (-V) * a * exp (-xi) * sin eta) 0 = V * deriv (fun xi ↦ a * sinh xi * sin eta) 0 := by
  have hder1 : HasDerivAt (fun xi ↦ (-V) * a * exp (-xi) * sin eta) _ 0 :=
    ((hasDerivAt_id' _).fun_neg.exp.const_mul ((-V) * a)).mul_const (sin eta)
  have hder2 : HasDerivAt (fun xi ↦ a * sinh xi * sin eta) _ 0 :=
    ((hasDerivAt_id' _).sinh.const_mul a).mul_const (sin eta)
  rw [hder1.deriv, hder2.deriv]
  simp
  ring

/-- With G0 and the vacuum frequency f0 held fixed, the derivative of the inferred liquid density with respect to the frequency f1 in the liquid is −2 G0 f0²/f1³. -/
theorem deriv_density_wrt_liquid_frequency (G0 f0 f1 : ℝ) (hG0 : 0 < G0) (hf0 : 0 < f0) (hf1 : 0 < f1) :
    deriv (fun f1 ↦ G0 * ((f0 / f1) ^ 2 - 1)) f1 = (-2) * G0 * f0 ^ 2 / f1 ^ 3 := by
  have hder : HasDerivAt (fun f1 ↦ G0 * ((f0 / f1) ^ 2 - 1)) _ f1 :=
    ((((hasDerivAt_const _ f0).fun_div (hasDerivAt_id' _) (by positivity)).fun_pow 2).sub_const 1).const_mul G0
  rw [hder.deriv]
  ring

end LiquidDensityFromTheResonanceOf
